import Mathlib

/-!
# Vibrational Populations of Hydrogen in a Plasma: V–V Exchange and V–T Loss

In a model of H₂ in a plasma, vibrational level u has the energy u·p − u·(u − 1)·q above the ground level. Here p is the energy of level 1 and q the anharmonicity constant, both divided by k_B. The gas temperature is tg1. The vibrational temperature tv1 is defined by the population ratio exp(−p/tv1) of level 1 to level 0.

Molecules change level one quantum at a time, by vibrational-vibrational (V–V) exchange with partners in levels 0 and 1 and by vibrational-translational (V–T) relaxation. For the step from u to u + 1, t1 is the population ratio N(u+1)/N(u) under V–V exchange alone, b1 the Boltzmann ratio at tg1, and z the ratio of V–T to V–V loss frequencies of level u + 1. With no net flow between the levels, the population ratio is (t1 + z·b1)/(1 + z).
-/

open Real

namespace VibrationalPopulationsOfHydrogenInA

/-- When a molecule in level u takes up the quantum of a partner in level 1, which drops to level 0, the vibrational energy of the pair decreases by 2·q·u (in units of k_B). -/
theorem vv_exchange_energy_release (u p q : ℝ) (hu : 0 < u) (hp : 0 < p) (hq : 0 < q) :
    u * p - u * (u - 1) * q + p - ((u + 1) * p - (u + 1) * u * q) = 2 * q * u := by
  ring

/-- The exponent of the Treanor distribution, which is the logarithm of the population of level u relative to the ground level under V–V exchange alone, equals q/tg1 times the difference of two squares. The first is the square of the distance of u from 1/2 + p·tg1/(2·q·tv1), and the second is the square of that value itself. -/
theorem treanor_exponent_complete_square (u p q tg1 tv1 : ℝ) (hu : 0 < u) (hp : 0 < p) (hq : 0 < q) (htg1 : 0 < tg1)
    (htv1 : 0 < tv1) :
    (-u) * p / tv1 + u * (u - 1) * q / tg1 = q / tg1 * ((u - 1 / 2 - p * tg1 / (2 * q * tv1)) ^ 2 - (1 / 2 + p * tg1 / (2 * q * tv1)) ^ 2) := by
  field_simp
  ring

/-- One minus the population ratio of level u + 1 to level u, with both V–V exchange and V–T relaxation, equals the loss term z·(1 − b1) minus the gain term t1 − 1, divided by 1 + z. -/
theorem one_sub_population_ratio_eq_loss_sub_gain (t1 b1 z : ℝ) (ht1 : 0 < t1) (hb1 : 0 < b1) (hz : 0 < z) :
    1 - (t1 + z * b1) / (1 + z) = (z * (1 - b1) - (t1 - 1)) / (1 + z) := by
  field_simp
  ring

end VibrationalPopulationsOfHydrogenInA
